import Mathlib

/-!
# Drain coupling and the gain of a floating-gate transistor

An n-channel floating-gate transistor has its source and body grounded. The floating gate couples through constant capacitances cP to the control gate, cD to the drain and cR to everything grounded, and it stores the fixed charge qf. The voltages vG of the control gate, vD of the drain and vF of the floating gate are measured from the source. The capacitances, qf, vG and vD are taken as positive.

The transistor is in ideal saturation: its current depends on the floating-gate voltage alone. Two model laws for this current appear. The velocity-limited law, divided by its constant conductance prefactor, is w²/(w + sv), where w > 0 is the overdrive (vF minus the threshold voltage) and sv > 0 is the product of critical field and channel length. The other law is exponential, exp(vF), with current and voltage in scaled units.
-/

open Real

namespace DrainCouplingAndTheGainOf

/-- If the floating-gate voltage is (qf + cP·vG + cD·vD) / (cP + cD + cR), then the charges on the three coupling capacitances add up to the stored charge qf. -/
theorem floating_gate_voltage_satisfies_charge_balance (cP cD cR qf vG vD vF : ℝ) (hcP : 0 < cP) (hcD : 0 < cD) (hcR : 0 < cR) (hqf : 0 < qf)
    (hvG : 0 < vG) (hvD : 0 < vD) (evF : vF = (qf + cP * vG + cD * vD) / (cP + cD + cR)) :
    cP * (vF - vG) + cD * (vF - vD) + cR * vF = qf := by
  subst evF
  field_simp
  ring

/-- The derivative of the scaled velocity-limited current w²/(w + sv) with respect to the overdrive w is w(w + 2sv)/(w + sv)². -/
theorem deriv_velocity_limited_current (sv w : ℝ) (hsv : 0 < sv) (hw : 0 < w) :
    deriv (fun w ↦ w ^ 2 / (w + sv)) w = w * (w + 2 * sv) / (w + sv) ^ 2 := by
  have hder : HasDerivAt (fun w ↦ w ^ 2 / (w + sv)) _ w :=
    ((hasDerivAt_id' _).fun_pow 2).fun_div ((hasDerivAt_id' _).add_const sv) (by positivity)
  rw [hder.deriv]
  ring

/-- For the exponential current law, the ratio of transconductance (derivative of the current with respect to vG) to output conductance (derivative with respect to vD) is cP/cD, given that the output conductance is nonzero. -/
theorem conductance_ratio_eq_capacitance_ratio_for_exponential_current (cP cD cR qf vG vD : ℝ) (hcP : 0 < cP) (hcD : 0 < cD) (hcR : 0 < cR) (hqf : 0 < qf)
    (hvG : 0 < vG) (hvD : 0 < vD)
    (hne : deriv (fun vD ↦ exp ((qf + cP * vG + cD * vD) / (cP + cD + cR))) vD ≠ 0) :
    deriv (fun vG ↦ exp ((qf + cP * vG + cD * vD) / (cP + cD + cR))) vG / deriv (fun vD ↦ exp ((qf + cP * vG + cD * vD) / (cP + cD + cR))) vD = cP / cD := by
  have hder1 : HasDerivAt (fun vG ↦ exp ((qf + cP * vG + cD * vD) / (cP + cD + cR))) _ vG :=
    (((((hasDerivAt_id' _).const_mul cP).const_add qf).add_const (cD * vD)).div_const (cP + cD + cR)).exp
  have hder2 : HasDerivAt (fun vD ↦ exp ((qf + cP * vG + cD * vD) / (cP + cD + cR))) _ vD :=
    ((((hasDerivAt_id' _).const_mul cD).const_add (qf + cP * vG)).div_const (cP + cD + cR)).exp
  rw [hder1.deriv, hder2.deriv]
  field_simp

end DrainCouplingAndTheGainOf
